import Mathlib

/-!
# Squeeze flow under a porous disc

A flat, rigid, thin porous disc of radius a, sealed on top and open at the rim, is pressed by a constant load W towards a flat impermeable wafer. An incompressible Newtonian liquid of viscosity et and density rho fills the pores and the film of thickness h between the faces. The film closes at speed V = −dh/dt. Film flow follows lubrication theory, pore flow Darcy's law. The length b is the film thickness at which film and disc carry equal radial flows.

At distance r from the axis, um_s is the mean radial film velocity without slip. For slip at the disc face, l is the slip length, z the height above the wafer and G = −dp/dr, with p the pressure. For a disc divided into a core and an outer ring, q is the ring's inner radius divided by a.
-/

open Real

namespace SqueezeFlowUnderAPorousDisc

/-- For the parabolic pressure 3·et·V·(a² − r²)/(h³ + b³), the total outflow through film and disc at radius r equals π r² V, the film volume lost per unit time inside that radius. -/
theorem radial_outflow_balances_film_volume_loss (r a h V et b : ℝ) (hr : 0 < r) (ha : 0 < a) (hh : 0 < h) (hV : 0 < V) (het : 0 < et)
    (hb : 0 < b) :
    (-2) * π * r * (h ^ 3 + b ^ 3) / (12 * et) * deriv (fun r ↦ 3 * et * V * (a ^ 2 - r ^ 2) / (h ^ 3 + b ^ 3)) r = π * r ^ 2 * V := by
  have hder : HasDerivAt (fun r ↦ 3 * et * V * (a ^ 2 - r ^ 2) / (h ^ 3 + b ^ 3)) _ r :=
    ((((hasDerivAt_id' _).fun_pow 2).const_sub (a ^ 2)).const_mul (3 * et * V)).div_const (h ^ 3 + b ^ 3)
  rw [hder.deriv]
  field_simp
  ring

/-- The convective inertia term formed with the mean film velocity, divided by the magnitude of the pressure gradient, equals rho·W·h⁴/(36π·et²·a⁴). -/
theorem convective_inertia_to_pressure_gradient_ratio (r a h et W rho um_s : ℝ) (hr : 0 < r) (ha : 0 < a) (hh : 0 < h) (het : 0 < et)
    (hW : 0 < W) (hrho : 0 < rho)
    (eum_s : um_s = h ^ 2 / (12 * et) * 4 * W * r / (π * a ^ 4)) :
    rho * um_s * deriv (fun r ↦ h ^ 2 / (12 * et) * 4 * W * r / (π * a ^ 4)) r / (4 * W * r / (π * a ^ 4)) = rho * W * h ^ 4 / (36 * π * et ^ 2 * a ^ 4) := by
  subst eum_s
  have hder : HasDerivAt (fun r ↦ h ^ 2 / (12 * et) * 4 * W * r / (π * a ^ 4)) _ r :=
    ((hasDerivAt_id' _).const_mul (h ^ 2 / (12 * et) * 4 * W)).div_const (π * a ^ 4)
  rw [hder.deriv]
  field_simp
  ring

/-- At the disc face z = h, the given film velocity profile equals −l times its derivative with respect to z, as the slip condition requires. -/
theorem velocity_profile_satisfies_slip_condition (h et l G : ℝ) (hh : 0 < h) (het : 0 < et) (hl : 0 < l) (hG : 0 < G) :
    G / (2 * et) * (h * (h + 2 * l) / (h + l) * h - h ^ 2) = (-l) * deriv (fun z ↦ G / (2 * et) * (h * (h + 2 * l) / (h + l) * z - z ^ 2)) h := by
  have hder : HasDerivAt (fun z ↦ G / (2 * et) * (h * (h + 2 * l) / (h + l) * z - z ^ 2)) _ h :=
    (((hasDerivAt_id' _).const_mul (h * (h + 2 * l) / (h + l))).fun_sub ((hasDerivAt_id' _).fun_pow 2)).const_mul (G / (2 * et))
  rw [hder.deriv]
  field_simp
  ring

/-- In the integral of r³ from the axis to the rim, the outer ring's share minus the share of a central core of equal area is 2q²(1 − q²). -/
theorem ring_minus_equal_area_core_weight (q : ℝ) (hq : 0 < q) :
    1 - q ^ 4 - (1 - q ^ 2) ^ 2 = 2 * q ^ 2 * (1 - q ^ 2) := by
  ring

end SqueezeFlowUnderAPorousDisc
